import Mathlib

/-!
# Relaxation rate and signal-to-noise ratio of a spin-torque oscillator from its recall

Without input, the amplitude y of a spin-torque oscillator changes at the rate −g(y² − x)y. Here y² is the power, x the operating power and g the derivative of the net damping with respect to power.

Small independent inputs are each held for a time tau. The amplitude deviation responds linearly and is read at the end of each interval, with noise uncorrelated with the inputs. Recall is the squared correlation between an input and the readout.

In the theorem on total recall, x is the recall summed over all delays and x/(1 − x) the signal-to-noise variance ratio. In the theorems after it, x and y are the recalls at delays of zero and one interval. The same ratio is then x²/(x − y − x²), and log(x/y)/(4 tau) is the relaxation rate Γ_p, half the decay rate of a small amplitude deviation.
-/

open Real

namespace RelaxationRateAndSignalToNoise

/-- At the operating amplitude √x, the derivative of the amplitude's rate of change with respect to the amplitude is −2xg. -/
theorem amplitude_rate_slope_at_operating_point (g x : ℝ) (hg : 0 < g) (hx : 0 < x) :
    deriv (fun y ↦ (-g) * (y ^ 2 - x) * y) (√x) = (-2) * x * g := by
  have hder : HasDerivAt (fun y ↦ (-g) * (y ^ 2 - x) * y) _ (√x) :=
    ((((hasDerivAt_id' _).fun_pow 2).sub_const x).const_mul (-g)).fun_mul (hasDerivAt_id' _)
  rw [hder.deriv]
  grind

/-- The derivative of the signal-to-noise ratio with respect to the total recall is the square of one plus that ratio. -/
theorem signal_to_noise_deriv_total_recall (x : ℝ) (hx : 0 < x) (hne : 1 - x ≠ 0) :
    deriv (fun x ↦ x / (1 - x)) x = (1 + x / (1 - x)) ^ 2 := by
  have hder : HasDerivAt (fun x ↦ x / (1 - x)) _ x :=
    (hasDerivAt_id' _).fun_div ((hasDerivAt_id' _).const_sub 1) hne
  rw [hder.deriv]
  field_simp
  ring

/-- With the recall at delay one fixed, the derivative of the signal-to-noise ratio with respect to the recall at delay zero is x(x − 2y)/(x − y − x²)². -/
theorem signal_to_noise_deriv_recall_zero (x y : ℝ) (hx : 0 < x) (hy : 0 < y) (hne : x - y - x ^ 2 ≠ 0)
    (hne1 : (x - y - x ^ 2) ^ 2 ≠ 0) :
    deriv (fun x ↦ x ^ 2 / (x - y - x ^ 2)) x = x * (x - 2 * y) / (x - y - x ^ 2) ^ 2 := by
  have hder : HasDerivAt (fun x ↦ x ^ 2 / (x - y - x ^ 2)) _ x :=
    ((hasDerivAt_id' _).fun_pow 2).fun_div (((hasDerivAt_id' _).sub_const y).fun_sub ((hasDerivAt_id' _).fun_pow 2)) hne
  rw [hder.deriv]
  ring

/-- With the recall at delay zero fixed, the derivative of the signal-to-noise ratio with respect to the recall at delay one is x²/(x − y − x²)². -/
theorem signal_to_noise_deriv_recall_one (x y : ℝ) (hx : 0 < x) (hy : 0 < y) (hne : x - y - x ^ 2 ≠ 0)
    (hne1 : (x - y - x ^ 2) ^ 2 ≠ 0) :
    deriv (fun y ↦ x ^ 2 / (x - y - x ^ 2)) y = x ^ 2 / (x - y - x ^ 2) ^ 2 := by
  have hder : HasDerivAt (fun y ↦ x ^ 2 / (x - y - x ^ 2)) _ y :=
    (hasDerivAt_const _ (x ^ 2)).fun_div (((hasDerivAt_id' _).const_sub x).sub_const (x ^ 2)) hne
  rw [hder.deriv]
  ring

/-- With the recall at delay one and the interval length fixed, the derivative of the relaxation rate Γ_p with respect to the recall at delay zero is 1/(4 tau x). -/
theorem relaxation_rate_deriv_recall_zero (tau x y : ℝ) (htau : 0 < tau) (hx : 0 < x) (hy : 0 < y) :
    deriv (fun x ↦ log (x / y) / (4 * tau)) x = 1 / (4 * tau * x) := by
  have hder : HasDerivAt (fun x ↦ log (x / y) / (4 * tau)) _ x :=
    (((hasDerivAt_id' _).div_const y).log (by positivity)).div_const (4 * tau)
  rw [hder.deriv]
  field_simp

/-- With the recall at delay zero and the interval length fixed, the derivative of the relaxation rate Γ_p with respect to the recall at delay one is −1/(4 tau y). -/
theorem relaxation_rate_deriv_recall_one (tau x y : ℝ) (htau : 0 < tau) (hx : 0 < x) (hy : 0 < y) :
    deriv (fun y ↦ log (x / y) / (4 * tau)) y = (-1) / (4 * tau * y) := by
  have hder : HasDerivAt (fun y ↦ log (x / y) / (4 * tau)) _ y :=
    (((hasDerivAt_const _ x).fun_div (hasDerivAt_id' _) (by positivity)).log (by positivity)).div_const (4 * tau)
  rw [hder.deriv]
  field_simp
  ring

end RelaxationRateAndSignalToNoise
